import Mathlib

/-!
# Thermal desorption in a linear temperature ramp: Arrhenius exponent and limiting coverages

One adsorbed species desorbs without readsorption while the surface temperature T rises linearly in time. The coverage θ follows −dθ/dt = ν θⁿ exp(−E/(RT)) with order n = 1 or 2. The molar activation energy E > 0 and the prefactor ν are constant, and R is the gas constant. The desorption rate is greatest at the temperature T_p, where the coverage is θ_p.

The symbol ep is R T_p/E. Both z and x denote the reduced temperature E(T − T_p)/(R T_p²), so that T = T_p(1 + ep·z). The relative coverage is y = θ/θ_p. In the limit ep → 0 at fixed x, it obeys the rate equation dy/dx = −(1/n) yⁿ eˣ.
-/

open Real

namespace ThermalDesorptionInALinearTemperature

/-- For a temperature T above T_p, the difference E/(R T_p) − E/(R T), written in terms of ep and z, equals z/(1 + ep·z). -/
theorem arrhenius_exponent_change_above_peak (z ep : ℝ) (hz : 0 < z) (hep : 0 < ep) :
    1 / ep - 1 / (ep * (1 + ep * z)) = z / (1 + ep * z) := by
  field_simp
  ring

/-- The relative coverage y = exp(1 − eˣ) satisfies the limiting rate equation for first-order desorption, dy/dx = −eˣ y. -/
theorem first_order_limiting_coverage_satisfies_rate_equation (x : ℝ) :
    deriv (fun x ↦ exp (1 - exp x)) x = (-exp x) * exp (1 - exp x) := by
  have hder : HasDerivAt (fun x ↦ exp (1 - exp x)) _ x :=
    ((hasDerivAt_id' _).exp.const_sub 1).exp
  rw [hder.deriv]
  ring

/-- The relative coverage y = 2/(1 + eˣ) satisfies the limiting rate equation for second-order desorption, dy/dx = −eˣ y²/2. -/
theorem second_order_limiting_coverage_satisfies_rate_equation (x : ℝ) :
    deriv (fun x ↦ 2 / (1 + exp x)) x = (-exp x) * (2 / (1 + exp x)) ^ 2 / 2 := by
  have hder : HasDerivAt (fun x ↦ 2 / (1 + exp x)) _ x :=
    (hasDerivAt_const _ 2).fun_div ((hasDerivAt_id' _).exp.const_add 1) (by positivity)
  rw [hder.deriv]
  field_simp
  ring

end ThermalDesorptionInALinearTemperature
